import Mathlib

/-!
# Stretch splitting of SiH₂ and SiD₂: first-order dependence on the bond coupling

Two ligands of mass m (H or D) are bound to a freely recoiling atom of mass M (Si) at angle φ. The bond extensions r₁, r₂ have energy f(r₁² + r₂²)/2 + f′r₁r₂; bending costs nothing. Δ is the antisymmetric minus the symmetric stretch angular frequency, η = f′/f the potential coupling, and g = −m cos φ/(m + M) the recoil coupling.

For light ligands, Δ/√(f/M) is expanded in m/M. The first theorem concerns the coefficient of √(m/M), with cs = cos φ and t = η.

With f, f′ and φ equal for both isotopes and |η|, |g| ≪ 1, Δ_D/Δ_H is approximately an η-independent factor times (g_D − η)/(g_H − η). In the other two theorems gs = g_H and g2 = g_D; t is η in the second and 1/η in the third.
-/

open Real

namespace StretchSplittingOfSihAndSid

/-- For cos φ > 0, the coefficient [(1 − cos φ)√(1 − η) − (1 + cos φ)√(1 + η)]/2 of √(m/M) in the light-ligand expansion of the splitting has derivative −1/2 with respect to η at η = 0. -/
theorem light_ligand_coefficient_slope_at_zero_coupling (cs : ℝ) (hcs : 0 < cs) :
    deriv (fun t ↦ ((1 - cs) * √(1 - t) - (1 + cs) * √(1 + t)) / 2) 0 = (-1) / 2 := by
  have hder : HasDerivAt (fun t ↦ ((1 - cs) * √(1 - t) - (1 + cs) * √(1 + t)) / 2) _ 0 :=
    (((((hasDerivAt_id' _).const_sub 1).sqrt (by positivity)).const_mul (1 - cs)).fun_sub ((((hasDerivAt_id' _).const_add 1).sqrt (by positivity)).const_mul (1 + cs))).div_const 2
  rw [hder.deriv]
  ring

/-- For positive recoil couplings g_H and g_D, the factor (g_D − η)/(g_H − η) in the weak-coupling isotope ratio has derivative (g_D/g_H)(1/g_H − 1/g_D) with respect to η at η = 0. -/
theorem isotope_ratio_factor_slope_in_recoil_limit (gs g2 : ℝ) (hgs : 0 < gs) (hg2 : 0 < g2) (hne : gs - 0 ≠ 0) :
    deriv (fun t ↦ (g2 - t) / (gs - t)) 0 = g2 / gs * (1 / gs - 1 / g2) := by
  have hder : HasDerivAt (fun t ↦ (g2 - t) / (gs - t)) _ 0 :=
    ((hasDerivAt_id' _).const_sub g2).fun_div ((hasDerivAt_id' _).const_sub gs) (by positivity)
  rw [hder.deriv]
  field_simp
  ring

/-- For positive recoil couplings g_H and g_D, the factor (g_D − η)/(g_H − η), rewritten with t = 1/η as (g_D·t − 1)/(g_H·t − 1), has derivative −(g_D − g_H) with respect to t at t = 0. -/
theorem isotope_ratio_factor_slope_in_potential_limit (gs g2 : ℝ) (hgs : 0 < gs) (hg2 : 0 < g2) (hne : gs * 0 - 1 ≠ 0) :
    deriv (fun t ↦ (g2 * t - 1) / (gs * t - 1)) 0 = -(g2 - gs) := by
  have hder : HasDerivAt (fun t ↦ (g2 * t - 1) / (gs * t - 1)) _ 0 :=
    (((hasDerivAt_id' _).const_mul g2).sub_const 1).fun_div (((hasDerivAt_id' _).const_mul gs).sub_const 1) (by positivity)
  rw [hder.deriv]
  ring

end StretchSplittingOfSihAndSid
